import Mathlib

/-!
# Fluorescence correlation with diffusion and triplet blinking: three steps of the derivation

Independent molecules diffuse freely through a Gaussian excitation volume and blink between a bright state and a dark triplet state. The theorems are steps in deriving the correlation function of their fluorescence.

Blinking is a Markov process with constant rates r1 (bright to dark) and r2 (dark to bright); t is the time since the molecule was known to be bright.

The diffusion factor involves the product of the Gaussian profile at two positions of a molecule. Along one axis, u is their midpoint and y the displacement between them, so the positions are u + y/2 and u − y/2.

In a mixture of three species that do not interconvert, Na, Nb and Nc are the mean numbers of molecules, bright and dark together, in the effective volume. The brightnesses ea, eb and ec are the mean count rates per effective molecule.
-/

open Real

namespace FluorescenceCorrelationWithDiffusionAndTriplet

/-- For positive switching rates and t > 0, the bright-state probability p(t) = r2/(r1 + r2) + r1/(r1 + r2) · exp(−(r1 + r2)t) satisfies the rate equation dp/dt = r2 − (r1 + r2)p. -/
theorem bright_probability_solves_rate_equation (t r1 r2 : ℝ) (ht : 0 < t) (hr1 : 0 < r1) (hr2 : 0 < r2) :
    deriv (fun t ↦ r2 / (r1 + r2) + r1 / (r1 + r2) * exp ((-(r1 + r2)) * t)) t = r2 - (r1 + r2) * (r2 / (r1 + r2) + r1 / (r1 + r2) * exp ((-(r1 + r2)) * t)) := by
  have hder : HasDerivAt (fun t ↦ r2 / (r1 + r2) + r1 / (r1 + r2) * exp ((-(r1 + r2)) * t)) _ t :=
    (((hasDerivAt_id' _).const_mul (-(r1 + r2))).exp.const_mul (r1 / (r1 + r2))).const_add (r2 / (r1 + r2))
  rw [hder.deriv]
  field_simp
  ring

/-- The squares of two positions along one axis, with midpoint u and displacement y, add up to 2u² + y²/2. -/
theorem sum_of_squared_positions_in_midpoint_and_displacement (y u : ℝ) :
    (u + y / 2) ^ 2 + (u - y / 2) ^ 2 = 2 * u ^ 2 + y ^ 2 / 2 := by
  ring

/-- For three species, the total number of molecules times the sum of the numbers weighted by squared brightness, minus the square of the total mean count rate, equals a sum over the three pairs of species. Each pair contributes the product of its two numbers and its squared brightness difference. -/
theorem three_species_brightness_difference_identity (ea eb ec Na Nb Nc : ℝ) (hea : 0 < ea) (heb : 0 < eb) (hec : 0 < ec) (hNa : 0 < Na)
    (hNb : 0 < Nb) (hNc : 0 < Nc) :
    (Na + Nb + Nc) * (ea ^ 2 * Na + eb ^ 2 * Nb + ec ^ 2 * Nc) - (ea * Na + eb * Nb + ec * Nc) ^ 2 = Na * Nb * (ea - eb) ^ 2 + Na * Nc * (ea - ec) ^ 2 + Nb * Nc * (eb - ec) ^ 2 := by
  ring

end FluorescenceCorrelationWithDiffusionAndTriplet
